import Mathlib

/-!
# Algebraic steps in the first-order reflection law for an ultrathin film

A flat, homogeneous, isotropic, nonmagnetic film lies between vacuum and a semi-infinite substrate. Light arrives at angle φ from the normal, with t = tan φ, gS = sin²φ and gC = cos²φ. The relative permittivities are real: gEs = 1 + a for the substrate and gEf = 1 + b for the film, also written u (substrate) and v (film).

For p-polarized light with magnetic field H, let Y = H′/(iεH), where ε is the local permittivity and the prime is the derivative with respect to 2π·depth/wavelength. A film of thickness d changes Y at its upper face from the substrate value by −i(2πd/λ)D to first order in d, with λ the vacuum wavelength and D = 1 − gS/gEf − gEf(gEs − gS)/gEs².

The film factor (u − v)(v − 1)/v carries the film permittivity in the first-order relative change of r_p/r_s, the ratio of the reflection coefficients.
-/

open Real

namespace AlgebraicStepsInTheFirstOrder

/-- For p-polarized light, take the squared normal wavevector (in units of the vacuum wavenumber) divided by the squared permittivity. Its value in vacuum minus its value in the substrate equals (gEs − 1)(gEs·gC − gS)/gEs². -/
theorem p_vacuum_substrate_difference_factorization (a t gC gEs gS : ℝ) (ha : 0 < a) (ht : 0 < t) (egC : gC = 1 / (1 + t ^ 2))
    (egEs : gEs = 1 + a) (egS : gS = t ^ 2 / (1 + t ^ 2)) :
    gC - (gEs - gS) / gEs ^ 2 = (gEs - 1) * (gEs * gC - gS) / gEs ^ 2 := by
  subst egS egEs egC
  field_simp
  ring

/-- The first-order coefficient D for p-polarized light, multiplied by the squared substrate permittivity, is a product of two factors. One of them is the difference between the substrate and film permittivities. -/
theorem p_first_order_coefficient_factorization (a b t gEf gEs gS : ℝ) (ha : 0 < a) (hb : 0 < b) (ht : 0 < t) (egEf : gEf = 1 + b)
    (egEs : gEs = 1 + a) (egS : gS = t ^ 2 / (1 + t ^ 2)) :
    gEs ^ 2 * (1 - gS / gEf - gEf * (gEs - gS) / gEs ^ 2) = (gEs - gEf) * (gEs - gS * (gEs + gEf) / gEf) := by
  subst egS egEs egEf
  field_simp
  ring

/-- The film factor equals (√u − 1)² minus (v − √u)²/v, for positive permittivities u of the substrate and v of the film. -/
theorem film_factor_completed_square (v u : ℝ) (hv : 0 < v) (hu : 0 < u) :
    (u - v) * (v - 1) / v = (√u - 1) ^ 2 - (v - √u) ^ 2 / v := by
  grind

/-- On a substrate of permittivity u, films of permittivity v and u/v have the same film factor. -/
theorem film_factor_eq_at_substrate_over_film_permittivity (v u : ℝ) (hv : 0 < v) (hu : 0 < u) :
    (u - v) * (v - 1) / v = (u - u / v) * (u / v - 1) / (u / v) := by
  field_simp

end AlgebraicStepsInTheFirstOrder
